import Mathlib

/-!
# Sublattice spin coupling and triangulene counting for Lieb's theorem on the Hubbard model

For the half-filled repulsive Hubbard model on a connected bipartite graph with N_A ≥ N_B sites on sublattices A and B, Lieb's theorem gives the ground-state spin S = (N_A − N_B)/2 (ħ = 1). This is taken as a premise; the theorems are algebraic steps around it.

At strong repulsion, the spin is found by comparison with the coupling S_A·S_B of the sublattice spins. Their quantum numbers are sa and sb, read with sa ≥ sb. At total spin S, the coupling equals [S(S+1) − sa(sa+1) − sb(sb+1)]/2.

A triangulene, a triangular zigzag-edged graphene fragment with l hexagons per side, has N_A = l(l+5)/2 and N_B = (l+1)(l+2)/2 carbon sites. Each B site has three bonds, except the three corner sites, which have two. The theorems treat sa, sb and l as positive reals.
-/

open Real

namespace SublatticeSpinCouplingAndTrianguleneCounting

/-- At total spin S = sa − sb, the coupling [S(S+1) − sa(sa+1) − sb(sb+1)]/2 of the two sublattice spins equals −sb(sa+1). -/
theorem sublattice_coupling_at_spin_difference (sa sb : ℝ) (hsa : 0 < sa) (hsb : 0 < sb) :
    ((sa - sb) * (sa - sb + 1) - sa * (sa + 1) - sb * (sb + 1)) / 2 = (-sb) * (sa + 1) := by
  ring

/-- The sublattice sizes l(l+5)/2 and (l+1)(l+2)/2 of a triangulene add up to l² + 4l + 1 sites. -/
theorem triangulene_total_site_count (l : ℝ) (hl : 0 < l) :
    l * (l + 5) / 2 + (l + 1) * (l + 2) / 2 = l ^ 2 + 4 * l + 1 := by
  ring

/-- The sublattice sizes of a triangulene differ by N_A − N_B = l − 1. -/
theorem triangulene_sublattice_imbalance (l : ℝ) (hl : 0 < l) :
    l * (l + 5) / 2 - (l + 1) * (l + 2) / 2 = l - 1 := by
  ring

/-- For a triangulene with 3(l+1)(l+2)/2 − 3 bonds and l² + 4l + 1 sites, the number of bonds minus the number of sites plus one equals l(l+1)/2. -/
theorem triangulene_bonds_minus_sites_plus_one (l : ℝ) (hl : 0 < l) :
    3 * (l + 1) * (l + 2) / 2 - 3 - (l ^ 2 + 4 * l + 1) + 1 = l * (l + 1) / 2 := by
  ring

/-- For the triangulene spin S = (l − 1)/2, the squared total spin S(S+1) equals (l² − 1)/4. -/
theorem triangulene_total_spin_squared (l : ℝ) (hl : 0 < l) :
    (l - 1) / 2 * ((l - 1) / 2 + 1) = (l ^ 2 - 1) / 4 := by
  ring

end SublatticeSpinCouplingAndTrianguleneCounting
